import Mathlib

/-!
# Flux of a low-sticking species in a cylindrical hole

Molecules enter a cylindrical hole of diameter w and depth L and fly without gas-phase collisions. At each surface hit they stick with probability sk or are re-emitted by the cosine law; vb is their mean speed. The height z is measured from the floor. With J(z) the arrival flux on the side wall, the net upward flow is assumed to follow the local gradient law Q = −(πw³/3)(1 − sk)·dJ/dz. Wall consumption then gives d²J/dz² = k²J, where the inverse decay length k satisfies sk = k²w²/(3 + k²w²). Further premises are that the whole floor receives J(0) and that J(L) equals the supply flux on the flat wafer. Fluxes are in units of this supply, and the theorems take as given the profile J(z) = (cosh(kz) + β sinh(kz))/(cosh(kL) + β sinh(kL)), where β = kw/4.
-/

open Real

namespace FluxOfALowStickingSpecies

/-- The coefficient πw³/3 of the gradient law, multiplied by vb/4, equals the cross-section πw²/4 times the Knudsen diffusivity w·vb/3. -/
theorem flow_coefficient_eq_area_mul_knudsen_diffusivity (w vb : ℝ) (hw : 0 < w) (hvb : 0 < vb) :
    π * w ^ 3 / 3 * (vb / 4) = π * w ^ 2 / 4 * (w * vb / 3) := by
  ring

/-- If the sticking probability is sk = k²w²/(3 + k²w²), then the coefficient 3sk/((1 − sk)w²) of the diffusion-reaction law equals k². -/
theorem inverse_decay_length_sq_from_sticking_probability (w k sk : ℝ) (hw : 0 < w) (hk : 0 < k) (hne : (1 - sk) * w ^ 2 ≠ 0)
    (esk : sk = k ^ 2 * w ^ 2 / (3 + k ^ 2 * w ^ 2)) :
    3 * sk / ((1 - sk) * w ^ 2) = k ^ 2 := by
  subst esk
  field_simp
  ring

/-- For the given profile, the downward flow −Q(0) at the floor equals (πw²/4)·sk·J(0), the rate at which a floor receiving the uniform flux J(0) consumes molecules. -/
theorem downward_flow_at_floor_eq_floor_consumption (w L k sk : ℝ) (hw : 0 < w) (hL : 0 < L) (hk : 0 < k)
    (esk : sk = k ^ 2 * w ^ 2 / (3 + k ^ 2 * w ^ 2)) :
    -((-π) * w ^ 3 / 3 * (1 - k ^ 2 * w ^ 2 / (3 + k ^ 2 * w ^ 2)) * deriv (fun z ↦ (cosh (k * z) + k * w / 4 * sinh (k * z)) / (cosh (k * L) + k * w / 4 * sinh (k * L))) 0) = π * w ^ 2 / 4 * sk * ((cosh (k * 0) + k * w / 4 * sinh (k * 0)) / (cosh (k * L) + k * w / 4 * sinh (k * L))) := by
  subst esk
  have hder : HasDerivAt (fun z ↦ (cosh (k * z) + k * w / 4 * sinh (k * z)) / (cosh (k * L) + k * w / 4 * sinh (k * L))) _ 0 :=
    (((hasDerivAt_id' _).const_mul k).cosh.fun_add (((hasDerivAt_id' _).const_mul k).sinh.const_mul (k * w / 4))).div_const (cosh (k * L) + k * w / 4 * sinh (k * L))
  rw [hder.deriv]
  simp only [Real.sinh_eq, Real.cosh_eq, Real.tanh_eq_sinh_div_cosh]
  field_simp
  ring

/-- At the floor, z = 0, the given profile has the value 1/(cosh(kL) + (kw/4) sinh(kL)) in units of the supply flux. -/
theorem floor_to_supply_flux_ratio (w L k : ℝ) (hw : 0 < w) (hL : 0 < L) (hk : 0 < k) :
    (cosh (k * 0) + k * w / 4 * sinh (k * 0)) / (cosh (k * L) + k * w / 4 * sinh (k * L)) = 1 / (cosh (k * L) + k * w / 4 * sinh (k * L)) := by
  norm_num

/-- For the given profile, the net downward flow −Q(L) at the mouth, divided by the flow πw²/4 that enters at unit supply flux, equals (4/3)(1 − sk)·kw·(tanh(kL) + kw/4)/(1 + (kw/4) tanh(kL)). -/
theorem consumed_fraction_of_entering_molecules (w L k sk : ℝ) (hw : 0 < w) (hL : 0 < L) (hk : 0 < k)
    (esk : sk = k ^ 2 * w ^ 2 / (3 + k ^ 2 * w ^ 2)) :
    (-((-π) * w ^ 3 / 3 * (1 - k ^ 2 * w ^ 2 / (3 + k ^ 2 * w ^ 2)) * deriv (fun z ↦ (cosh (k * z) + k * w / 4 * sinh (k * z)) / (cosh (k * L) + k * w / 4 * sinh (k * L))) L)) / (π * w ^ 2 / 4) = 4 / 3 * (1 - sk) * k * w * (tanh (k * L) + k * w / 4) / (1 + k * w / 4 * tanh (k * L)) := by
  subst esk
  have hder : HasDerivAt (fun z ↦ (cosh (k * z) + k * w / 4 * sinh (k * z)) / (cosh (k * L) + k * w / 4 * sinh (k * L))) _ L :=
    (((hasDerivAt_id' _).const_mul k).cosh.fun_add (((hasDerivAt_id' _).const_mul k).sinh.const_mul (k * w / 4))).div_const (cosh (k * L) + k * w / 4 * sinh (k * L))
  rw [hder.deriv]
  rw [Real.tanh_eq_sinh_div_cosh]
  field_simp

end FluxOfALowStickingSpecies
